import Mathlib

/-!
# Mott scattering to first order in the Coulomb coupling

Unpolarised electrons or positrons scatter through an angle θ from a fixed, unscreened point nucleus of charge number Z, according to the one-particle Dirac equation without radiation. The coupling is a = Zα for electrons and a = −Zα for positrons, b is the speed divided by c, and x = sin(θ/2). Write y = √(1 − x²), ε = 1 − √(1 − b²), ν = a/b, and k for the wave number. The cross section divided by Rutherford's is R = 4x⁴(k/ν)²(|f|² + |g|²), where f and g are Mott's amplitudes. Their real parts through order a² are taken as given:

F = k Re f/ν = (1 − εx²)/(2x²) + πab(1 − x)/(4x),
G = k Re g/ν = εy/(2x) + πab(1 − x)/(4y).

The imaginary parts do not affect R at first order in a. Rone is the first-order ratio 1 − b²x² + πabx(1 − x).
-/

open Real

namespace MottScatteringToFirstOrderIn

/-- For b > 0 and 0 < x < 1, the expression 4x⁴(F² + G²), the Mott-to-Rutherford ratio formed from the truncated real parts of the amplitudes, has derivative πbx(1 − x) with respect to the coupling a at a = 0. -/
theorem mott_ratio_slope_at_zero_coupling (b x : ℝ) (hb : 0 < b) (hx : 0 < x) (hne : 4 * √(1 - x ^ 2) ≠ 0) :
    deriv (fun a ↦ 4 * x ^ 4 * (((1 - (1 - √(1 - b ^ 2)) * x ^ 2) / (2 * x ^ 2) + π * a * b * (1 - x) / (4 * x)) ^ 2 + ((1 - √(1 - b ^ 2)) * √(1 - x ^ 2) / (2 * x) + π * a * b * (1 - x) / (4 * √(1 - x ^ 2))) ^ 2)) 0 = π * b * x * (1 - x) := by
  have hder : HasDerivAt (fun a ↦ 4 * x ^ 4 * (((1 - (1 - √(1 - b ^ 2)) * x ^ 2) / (2 * x ^ 2) + π * a * b * (1 - x) / (4 * x)) ^ 2 + ((1 - √(1 - b ^ 2)) * √(1 - x ^ 2) / (2 * x) + π * a * b * (1 - x) / (4 * √(1 - x ^ 2))) ^ 2)) _ 0 :=
    ((((((((hasDerivAt_id' _).const_mul π).mul_const b).mul_const (1 - x)).div_const (4 * x)).const_add ((1 - (1 - √(1 - b ^ 2)) * x ^ 2) / (2 * x ^ 2))).fun_pow 2).fun_add (((((((hasDerivAt_id' _).const_mul π).mul_const b).mul_const (1 - x)).div_const (4 * √(1 - x ^ 2))).const_add ((1 - √(1 - b ^ 2)) * √(1 - x ^ 2) / (2 * x))).fun_pow 2)).const_mul (4 * x ^ 4)
  rw [hder.deriv]
  grind

/-- At the scattering angle θ = π/2, where x = 1/√2, the first-order Mott-to-Rutherford ratio Rone equals 1 − b²/2 + πab(√2 − 1)/2. -/
theorem first_order_mott_ratio_at_right_angle (a b Rone : ℝ) (hb : 0 < b)
    (eRone : Rone = 1 - b ^ 2 * (1 / √2) ^ 2 + π * a * b * (1 / √2) * (1 - 1 / √2)) :
    Rone = 1 - b ^ 2 / 2 + π * a * b * (√2 - 1) / 2 := by
  subst eRone
  field_simp
  rw [Real.sq_sqrt (by positivity)]
  ring

end MottScatteringToFirstOrderIn
